import Mathlib

/-!
# Separating the centre of mass of three charges in a uniform electric field

Schiff's screening theorem for an ion concerns energy levels defined after the centre of mass is separated. Here three nonrelativistic point charges lie on a line in a static uniform field Ef. Their masses are m1, m2, m3, charges q1, q2, q3, distinct positions x1, x2, x3 and momenta p1, p2, p3. These quantities and Ef are taken as positive real numbers, not operators.

Mt, Qt and Pt are the total mass, charge and momentum; Rc is the centre-of-mass position. Particle k has internal momentum pk − mk·Pt/Mt and internal coordinate xk − Rc. UC sums qk·ql/(xl − xk) over pairs k < l; for x1 < x2 < x3 it is the Coulomb energy in units with 4πε₀ = 1. Ut = UC − Ef·Σ qk·xk is the total potential energy, and Wi = −Ef·Σ qk·(xk − Rc) couples the internal coordinates to the field.
-/

open Real

namespace SeparatingTheCentreOfMassOf

/-- For three particles on a line, the centre-of-mass kinetic energy Pt²/(2·Mt) plus the kinetic energies of the internal momenta pk − mk·Pt/Mt equals the total kinetic energy Σ pk²/(2·mk). -/
theorem kinetic_energy_splits_into_centre_of_mass_and_internal_parts (m1 m2 m3 p1 p2 p3 Mt Pt : ℝ) (hm1 : 0 < m1) (hm2 : 0 < m2) (hm3 : 0 < m3) (hp1 : 0 < p1)
    (hp2 : 0 < p2) (hp3 : 0 < p3) (eMt : Mt = m1 + m2 + m3) (ePt : Pt = p1 + p2 + p3) :
    Pt ^ 2 / (2 * Mt) + (p1 - m1 * Pt / Mt) ^ 2 / (2 * m1) + (p2 - m2 * Pt / Mt) ^ 2 / (2 * m2) + (p3 - m3 * Pt / Mt) ^ 2 / (2 * m3) = p1 ^ 2 / (2 * m1) + p2 ^ 2 / (2 * m2) + p3 ^ 2 / (2 * m3) := by
  subst ePt eMt
  field_simp
  ring

/-- The total potential energy Ut of the three charges is the internal part UC + Wi plus −Qt·Ef·Rc, the energy in the applied field of the total charge placed at the centre of mass. -/
theorem potential_energy_splits_into_internal_and_centre_of_mass_parts (x1 x2 x3 m1 m2 m3 q1 q2 q3 Ef Qt Mt Rc UC Ut Wi : ℝ) (hx1 : 0 < x1) (hx2 : 0 < x2)
    (hx3 : 0 < x3) (hm1 : 0 < m1) (hm2 : 0 < m2) (hm3 : 0 < m3) (hq1 : 0 < q1) (hq2 : 0 < q2)
    (hq3 : 0 < q3) (hEf : 0 < Ef) (hne : x2 - x1 ≠ 0) (hne1 : x3 - x1 ≠ 0)
    (hne2 : x3 - x2 ≠ 0) (eQt : Qt = q1 + q2 + q3) (eMt : Mt = m1 + m2 + m3)
    (eRc : Rc = (m1 * x1 + m2 * x2 + m3 * x3) / Mt)
    (eUC : UC = q1 * q2 / (x2 - x1) + q1 * q3 / (x3 - x1) + q2 * q3 / (x3 - x2))
    (eUt : Ut = UC - Ef * (q1 * x1 + q2 * x2 + q3 * x3))
    (eWi : Wi = (-Ef) * (q1 * (x1 - Rc) + q2 * (x2 - Rc) + q3 * (x3 - Rc))) :
    Ut = UC + Wi - Qt * Ef * Rc := by
  subst eWi eUt eUC eRc eMt eQt
  ring

end SeparatingTheCentreOfMassOf
